import Mathlib

/-!
# Photoinduced current transients: trap emission and the rate-window condition

A light pulse fills one electron trap level in a high-resistivity sample; retrapping is neglected. Here w is the thermal emission rate, tl the free-electron lifetime, t the time after the pulse, Nt and n0 the initial trapped and free electron densities, and nsol the free-electron density at t. For w·tl ≪ 1 and t ≫ tl, the emission current is C·w·exp(−wt), with C a positive constant. Its difference between gate times 0 < t₁ < t₂ is the signal S = C·w·[exp(−wt₁) − exp(−wt₂)], with slope dS/dw = C·[g(wt₁) − g(wt₂)], where g(x) = (1 − x)·exp(−x). The variable x is w times a gate time. Where u also appears, x = wt₁ and u = w(t₂ − t₁), so x + u = wt₂. The rate-window condition for the maximum of S reads g(x) = g(x + u), or alternatively x = 1 + u/(exp(u) − 1).
-/

open Real

namespace PhotoinducedCurrentTransientsTrapEmissionAnd

/-- For positive w, t, tl, Nt and n0 with w·tl ≠ 1, the density nsol = w·tl·Nt/(1 − w·tl)·[exp(−wt) − exp(−t/tl)] + n0·exp(−t/tl) has a time derivative equal to the trap emission term w·Nt·exp(−wt) minus the loss term nsol/tl. -/
theorem free_electron_density_satisfies_rate_equation (w t tl Nt n0 nsol : ℝ) (hw : 0 < w) (ht : 0 < t) (htl : 0 < tl) (hNt : 0 < Nt)
    (hn0 : 0 < n0) (hne : 1 - w * tl ≠ 0)
    (ensol : nsol = w * tl * Nt / (1 - w * tl) * (exp ((-w) * t) - exp ((-t) / tl)) + n0 * exp ((-t) / tl)) :
    deriv (fun t ↦ w * tl * Nt / (1 - w * tl) * (exp ((-w) * t) - exp ((-t) / tl)) + n0 * exp ((-t) / tl)) t = w * Nt * exp ((-w) * t) - nsol / tl := by
  subst ensol
  have hder : HasDerivAt (fun t ↦ w * tl * Nt / (1 - w * tl) * (exp ((-w) * t) - exp ((-t) / tl)) + n0 * exp ((-t) / tl)) _ t :=
    ((((hasDerivAt_id' _).const_mul (-w)).exp.fun_sub ((hasDerivAt_id' _).fun_neg.div_const tl).exp).const_mul (w * tl * Nt / (1 - w * tl))).fun_add (((hasDerivAt_id' _).fun_neg.div_const tl).exp.const_mul n0)
  rw [hder.deriv]
  field_simp
  ring

/-- For x > 0, the function g(x) = (1 − x)·exp(−x) has derivative (x − 2)·exp(−x) with respect to x. -/
theorem derivative_of_gate_slope_function (x : ℝ) (hx : 0 < x) :
    deriv (fun x ↦ (1 - x) * exp (-x)) x = (x - 2) * exp (-x) := by
  have hder : HasDerivAt (fun x ↦ (1 - x) * exp (-x)) _ x :=
    ((hasDerivAt_id' _).const_sub 1).fun_mul (hasDerivAt_id' _).fun_neg.exp
  rw [hder.deriv]
  ring

/-- For positive x and u, the expression (x − 1)·(exp(u) − 1) − u equals exp(x + u) times g(x + u) − g(x), the value of g at the second gate minus its value at the first. -/
theorem identity_linking_two_forms_of_rate_window_condition (x u : ℝ) (hx : 0 < x) (hu : 0 < u) :
    (x - 1) * (exp u - 1) - u = exp (x + u) * ((1 - x - u) * exp ((-x) - u) - (1 - x) * exp (-x)) := by
  simp only [Real.exp_add, Real.exp_sub, Real.exp_neg]
  field_simp
  ring

end PhotoinducedCurrentTransientsTrapEmissionAnd
